import Mathlib

/-!
# Sensitivity of an electronuclear ordering temperature

Magnetic ions with two singlet crystal-field states a gap Δ apart, coupled by a matrix element α of Jᶻ, carry nuclear spins I. The energy contains the hyperfine term Av·IᶻJᶻ on each ion and the exchange −½ ∑ 𝒥ᵢⱼJᵢᶻJⱼᶻ between ions. Jv is the maximum over wavevectors of the Fourier transform of 𝒥ᵢⱼ, and cv = 2α²/Δ is the low-temperature electronic susceptibility of one ion without hyperfine coupling.

In mean field, with kT_c ≪ Δ, α|Av|I ≪ Δ and cv·Av²I²/2 ≪ kT_c, the ordering temperature T_c of a subcritical system (0 < Jv·cv < 1) obeys Ts = Jv·Av²·cv²/(1 − Jv·cv). Here Ts = 3kT_c/[I(I+1)] is the ordering temperature in scaled form. This formula is the starting point of the theorems.
-/

open Real

namespace SensitivityOfAnElectronuclearOrderingTemperature

/-- To first order in a small change of the hyperfine coupling Av, the fractional change in the ordering temperature is twice the fractional change in Av, with Jv and cv held fixed. -/
theorem ordering_temperature_sensitivity_to_hyperfine_coupling (cv Av Jv Ts : ℝ) (hcv : 0 < cv) (hAv : 0 < Av) (hJv : 0 < Jv) (hne : 1 - Jv * cv ≠ 0)
    (hne1 : Ts ≠ 0) (eTs : Ts = Jv * Av ^ 2 * cv ^ 2 / (1 - Jv * cv)) :
    Av * deriv (fun Av ↦ Jv * Av ^ 2 * cv ^ 2 / (1 - Jv * cv)) Av / Ts = 2 := by
  subst eTs
  have hder : HasDerivAt (fun Av ↦ Jv * Av ^ 2 * cv ^ 2 / (1 - Jv * cv)) _ Av :=
    ((((hasDerivAt_id' _).fun_pow 2).const_mul Jv).mul_const (cv ^ 2)).div_const (1 - Jv * cv)
  rw [hder.deriv]
  field_simp
  ring

/-- To first order in a small change of the exchange Jv, the fractional change in the ordering temperature is 1/(1 − Jv·cv) times the fractional change in Jv, with Av and cv held fixed. -/
theorem ordering_temperature_sensitivity_to_exchange (cv Av Jv Ts : ℝ) (hcv : 0 < cv) (hAv : 0 < Av) (hJv : 0 < Jv) (hne : 1 - Jv * cv ≠ 0)
    (hne1 : Ts ≠ 0) (eTs : Ts = Jv * Av ^ 2 * cv ^ 2 / (1 - Jv * cv)) :
    Jv * deriv (fun Jv ↦ Jv * Av ^ 2 * cv ^ 2 / (1 - Jv * cv)) Jv / Ts = 1 / (1 - Jv * cv) := by
  subst eTs
  have hder : HasDerivAt (fun Jv ↦ Jv * Av ^ 2 * cv ^ 2 / (1 - Jv * cv)) _ Jv :=
    (((hasDerivAt_id' _).mul_const (Av ^ 2)).mul_const (cv ^ 2)).fun_div (((hasDerivAt_id' _).mul_const cv).const_sub 1) hne
  rw [hder.deriv]
  field_simp
  ring

/-- To first order in a small change of the electronic susceptibility cv, the fractional change in the ordering temperature is 1 + 1/(1 − Jv·cv) times the fractional change in cv, with Av and Jv held fixed. -/
theorem ordering_temperature_sensitivity_to_electronic_susceptibility (cv Av Jv Ts : ℝ) (hcv : 0 < cv) (hAv : 0 < Av) (hJv : 0 < Jv) (hne : 1 - Jv * cv ≠ 0)
    (hne1 : Ts ≠ 0) (eTs : Ts = Jv * Av ^ 2 * cv ^ 2 / (1 - Jv * cv)) :
    cv * deriv (fun cv ↦ Jv * Av ^ 2 * cv ^ 2 / (1 - Jv * cv)) cv / Ts = 1 + 1 / (1 - Jv * cv) := by
  subst eTs
  have hder : HasDerivAt (fun cv ↦ Jv * Av ^ 2 * cv ^ 2 / (1 - Jv * cv)) _ cv :=
    (((hasDerivAt_id' _).fun_pow 2).const_mul (Jv * Av ^ 2)).fun_div (((hasDerivAt_id' _).const_mul Jv).const_sub 1) hne
  rw [hder.deriv]
  grind

end SensitivityOfAnElectronuclearOrderingTemperature
